import Mathlib

/-!
# Heat capacity and occupation of a phonon mode

A phonon mode of fixed frequency ω in a crystal is in thermal equilibrium. Here w is the energy ħω of one quantum, th the absolute temperature and k0 the Boltzmann constant, all positive. The ratio w / (k0 * th) is the energy of a quantum in units of the thermal energy, and 1 / (exp (w / (k0 * th)) - 1) is the mean number of quanta in the mode, its Bose-Einstein occupation. The derivative deriv is taken with respect to the temperature th, with w and k0 held constant. The product of w and this derivative of the occupation is the heat capacity of the mode, which enters the phonon thermal conductivity.
-/

open Real

namespace HeatCapacityAndOccupationOfA

/-- The energy of a quantum times the temperature derivative of the Bose-Einstein occupation equals k0 x² eˣ / (eˣ - 1)², where x = w / (k0 * th). -/
theorem mode_heat_capacity_eq (w th k0 : ℝ) (hw : 0 < w) (hth : 0 < th) (hk0 : 0 < k0)
    (hne : exp (w / (k0 * th)) - 1 ≠ 0) (hne1 : (exp (w / (k0 * th)) - 1) ^ 2 ≠ 0) :
    w * deriv (fun th ↦ 1 / (exp (w / (k0 * th)) - 1)) th = k0 * (w / (k0 * th)) ^ 2 * exp (w / (k0 * th)) / (exp (w / (k0 * th)) - 1) ^ 2 := by
  have hder : HasDerivAt (fun th ↦ 1 / (exp (w / (k0 * th)) - 1)) _ th :=
    (hasDerivAt_const _ 1).fun_div (((hasDerivAt_const _ w).fun_div ((hasDerivAt_id' _).const_mul k0) (by positivity)).exp.sub_const 1) hne
  rw [hder.deriv]
  ring

/-- For the Bose-Einstein occupation n, the temperature derivative of n times k0 th² equals w n (n + 1). -/
theorem occupation_temperature_derivative_eq (w th k0 : ℝ) (hw : 0 < w) (hth : 0 < th) (hk0 : 0 < k0)
    (hne : exp (w / (k0 * th)) - 1 ≠ 0) :
    k0 * th ^ 2 * deriv (fun th ↦ 1 / (exp (w / (k0 * th)) - 1)) th = w * (1 / (exp (w / (k0 * th)) - 1)) * (1 / (exp (w / (k0 * th)) - 1) + 1) := by
  have hder : HasDerivAt (fun th ↦ 1 / (exp (w / (k0 * th)) - 1)) _ th :=
    (hasDerivAt_const _ 1).fun_div (((hasDerivAt_const _ w).fun_div ((hasDerivAt_id' _).const_mul k0) (by positivity)).exp.sub_const 1) hne
  rw [hder.deriv]
  field_simp
  ring

end HeatCapacityAndOccupationOfA
